import Mathlib

/-!
# Pulse width handed on by a logic gate with linear output ramps

A voltage pulse reaches an inverting logic gate that reads its input through a sharp threshold halfway between the supply rails. Starting at its resting rail, the output ramps continuously, at the same constant rate in either direction, toward the rail its input demands, and stops there. D is the half-swing delay, the time from a rail to the threshold. w is the input pulse width, the time the input spends beyond the threshold. p is the peak excursion of the output from rest as a fraction of the full swing; in this model p = min(w/(2D), 1). For p > 1/2, the output crosses the threshold at times D and w + D(2p − 1), measured from the input's leading crossing. The output width is the interval between these crossings. The theorems take these expressions as given and verify the algebra for that width.
-/

open Real

namespace PulseWidthHandedOnByA

/-- The trailing crossing time w + D(2p − 1) minus the leading crossing time D equals the input width w reduced by 2D(1 − p). -/
theorem crossing_interval_eq_input_width_sub_loss (D w p : ℝ) (hD : 0 < D) (hw : 0 < w) (hp : 0 < p) :
    w + D * (2 * p - 1) - D = w - 2 * D * (1 - p) := by
  ring

/-- With the peak p = w/(2D) of a triangular output that falls short of the opposite rail, the output width expression w − 2D(1 − p) equals 2(w − D). -/
theorem output_width_for_triangular_pulse (D w : ℝ) (hD : 0 < D) (hw : 0 < w) :
    w - 2 * D * (1 - w / (2 * D)) = 2 * (w - D) := by
  field_simp
  ring

end PulseWidthHandedOnByA
